import Mathlib

/-!
# Locating the plane of incidence from the residual of a rotating-analyser ellipsometer

A rotating-analyser ellipsometer with ideal polarisers and a linear detector measures a non-depolarising sample without p–s conversion, whose reflection ratio is r_p/r_s = tanψ·exp(iΔ). The residual is R = 1−α²−β², where α and β are the signal's normalised Fourier coefficients at twice the analyser angle. With ac attenuation η and polariser azimuth x from the plane of incidence, R = 1−η²+η²·sin²Δ·F, where F = 4v/(1+v)² and v = tan²x/tan²ψ.

For sinΔ ≠ 0, R has a minimum at x = 0. To fourth order there, R = 1−η²+C·(x²−gg·x⁴), with C = 4η²·sin²Δ·cot²ψ and gg = 2cot²ψ−2/3. The minimum is located from three residuals R₋, R0, R₊ read at x = dd−hh, dd, dd+hh, where dd is the miscentring and hh the step, in radians. Their differences are k = R₊−R₋ and m = R₊−2·R0+R₋.
-/

open Real

namespace LocatingThePlaneOfIncidenceFrom

/-- For v > 0, the derivative of the residual's shape factor F = 4v/(1+v)² with respect to v is 4(1−v)/(1+v)³. -/
theorem residual_shape_derivative (v : ℝ) (hv : 0 < v) :
    deriv (fun v ↦ 4 * v / (1 + v) ^ 2) v = 4 * (1 - v) / (1 + v) ^ 3 := by
  have hder : HasDerivAt (fun v ↦ 4 * v / (1 + v) ^ 2) _ v :=
    ((hasDerivAt_id' _).const_mul 4).fun_div (((hasDerivAt_id' _).const_add 1).fun_pow 2) (by positivity)
  rw [hder.deriv]
  field_simp
  ring

/-- For positive dd, hh and gg, the value of x²−gg·x⁴ at dd+hh minus its value at dd−hh is 4·dd·hh·(1−2·gg·(dd²+hh²)). This is (R₊−R₋)/C in the fourth-order approximation of the residual. -/
theorem quartic_residual_outer_difference (dd hh gg : ℝ) (hdd : 0 < dd) (hhh : 0 < hh) (hgg : 0 < gg) :
    (dd + hh) ^ 2 - gg * (dd + hh) ^ 4 - ((dd - hh) ^ 2 - gg * (dd - hh) ^ 4) = 4 * dd * hh * (1 - 2 * gg * (dd ^ 2 + hh ^ 2)) := by
  ring

/-- For positive dd, hh and gg, the second difference of x²−gg·x⁴ over the settings dd−hh, dd and dd+hh is 2·hh²·(1−gg·(6·dd²+hh²)). This is (R₊−2·R0+R₋)/C in the fourth-order approximation of the residual. -/
theorem quartic_residual_second_difference (dd hh gg : ℝ) (hdd : 0 < dd) (hhh : 0 < hh) (hgg : 0 < gg) :
    (dd + hh) ^ 2 - gg * (dd + hh) ^ 4 - 2 * (dd ^ 2 - gg * dd ^ 4) + ((dd - hh) ^ 2 - gg * (dd - hh) ^ 4) = 2 * hh ^ 2 * (1 - gg * (6 * dd ^ 2 + hh ^ 2)) := by
  ring

/-- For positive k, m, hh and R0, the parabola R0 + k·z/(2·hh) + m·z²/(2·hh²) through the three readings, with z the polariser angle from the central setting, takes the value R0 − k²/(8m) at its vertex z = −hh·k/(2m). -/
theorem three_reading_parabola_value_at_vertex (k m hh R0 : ℝ) (hk : 0 < k) (hm : 0 < m) (hhh : 0 < hh) (hR0 : 0 < R0) :
    R0 + k * ((-hh) * k / (2 * m)) / (2 * hh) + m * ((-hh) * k / (2 * m)) ^ 2 / (2 * hh ^ 2) = R0 - k ^ 2 / (8 * m) := by
  field_simp
  ring

end LocatingThePlaneOfIncidenceFrom
